import Mathlib

/-!
# Cold damping with a noisy sensor and a lag in the feedback loop

A mechanical mode with stiffness k, angular frequency ww = ω₀, damping rate GG = Γ and quality factor qq = Q = ω₀/Γ sits in a bath at temperature tt. It is cooled by velocity feedback of gain gg = g, applied through an RC low-pass with time constant ts = τ. The sensor exerts no force and adds independent white displacement noise of one-sided density Sₙ.

Taken as given are the loop's characteristic polynomial d₃s³+d₂s²+d₁s+d₀, with d₃ = τ, d₂ = 1+Γτ, d₁ = Γ(1+g)+ω₀²τ, d₀ = ω₀², and the mode temperature (cc·tt+(bb/aa)·g²)/(cc+g). Here φ = ω₀τ is the dimensionless lag, aa = 1+φ/Q, cc = 1+φ²/aa, and bb = kω₀Sₙ/(4k_B·Q) is the sensor noise coefficient, with k_B Boltzmann's constant. The rescaled gain is hh = g/cc. Without lag, aa = cc = 1.
-/

open Real

namespace ColdDampingWithANoisySensor

/-- The Routh–Hurwitz determinant d₁d₂ − d₀d₃ of the loop with lag equals Γ[(1+g)(1+Γτ) + ω₀²τ²]. -/
theorem hurwitz_determinant_with_lag (gg ww GG ts : ℝ) (hgg : 0 < gg) (hww : 0 < ww) (hGG : 0 < GG) (hts : 0 < ts) :
    (GG * (1 + gg) + ww ^ 2 * ts) * (1 + GG * ts) - ww ^ 2 * ts = GG * ((1 + gg) * (1 + GG * ts) + ww ^ 2 * ts ^ 2) := by
  ring

/-- At gain g = cc·hh, the mode temperature with lag takes the lag-free form (tt + B̃·hh²)/(1 + hh), with the effective noise coefficient B̃ = bb·cc/aa in place of bb. -/
theorem mode_temperature_has_lag_free_form_in_rescaled_gain (hh aa cc bb tt : ℝ) (hhh : 0 < hh) (haa : 0 < aa) (hcc : 0 < cc) (hbb : 0 < bb)
    (htt : 0 < tt) :
    (cc * tt + bb / aa * (cc * hh) ^ 2) / (cc + cc * hh) = (tt + bb * cc / aa * hh ^ 2) / (1 + hh) := by
  field_simp

/-- For Q > 0 with Q² ≠ 1, the value φ = Q/(Q² − 1) satisfies 1 + φ/Q + φ² = (1 + φ/Q)². The two sides are the numerator and the denominator of the factor cc/aa by which the lag multiplies the noise coefficient. -/
theorem noise_factor_numerator_eq_denominator_at_crossover_lag (qq : ℝ) (hqq : 0 < qq) (hne : qq ^ 2 - 1 ≠ 0) :
    1 + 1 / (qq ^ 2 - 1) + (qq / (qq ^ 2 - 1)) ^ 2 = (1 + 1 / (qq ^ 2 - 1)) ^ 2 := by
  field_simp
  ring

end ColdDampingWithANoisySensor
